import Mathlib

/-!
# Gaussian energy landscape of a supercooled liquid: mean depth and configurational entropy

A classical supercooled liquid occupies a Gaussian band of potential-energy basins. At depth ee (a basin's minimum energy per molecule), the configurational entropy is A − (ee−Ez)²/(2·sg²). Here A is the logarithm of the total basin weight, per molecule, Ez the band centre and sg its width parameter. Entropies are per molecule, in units of k_B; bt = 1/(k_B·T) and hb = ħ. Each molecule has six harmonic oscillators of angular frequency w0·exp(bq·(ee−Ez)/6), so bq is the slope, with respect to depth, of bt times the vibrational free energy per molecule. The reduced depth is x = (ee−Ez)/sg, and v = sg·(bt+bq), except in the last theorem. There the band is cut off where its entropy vanishes, v = √(2A) is the value of sg·(bt+bq) at the Kauzmann temperature, and dl = sg·(bt+bq) − v.
-/

open Real

namespace GaussianEnergyLandscapeOfASupercooled

/-- At the depth Ez − sg²·(bt + bq), the derivative of the configurational entropy with respect to depth equals bt + bq. This is the condition for the exponent of the partition sum to be stationary there. -/
theorem entropy_slope_at_mean_depth (Ez bq bt sg A : ℝ) (hbt : 0 < bt) (hsg : 0 < sg) (hA : 0 < A) :
    deriv (fun ee ↦ A - (ee - Ez) ^ 2 / (2 * sg ^ 2)) (Ez - sg ^ 2 * (bt + bq)) = bt + bq := by
  have hder : HasDerivAt (fun ee ↦ A - (ee - Ez) ^ 2 / (2 * sg ^ 2)) _ (Ez - sg ^ 2 * (bt + bq)) :=
    ((((hasDerivAt_id' _).sub_const Ez).fun_pow 2).div_const (2 * sg ^ 2)).const_sub A
  rw [hder.deriv]
  field_simp
  ring

/-- At the depth Ez − sg²·(bt + bq), the configurational entropy equals A − sg²·(bt + bq)²/2. -/
theorem configurational_entropy_at_mean_depth (Ez bq bt sg A : ℝ) (hbt : 0 < bt) (hsg : 0 < sg) (hA : 0 < A) :
    A - (Ez - sg ^ 2 * (bt + bq) - Ez) ^ 2 / (2 * sg ^ 2) = A - sg ^ 2 * (bt + bq) ^ 2 / 2 := by
  field_simp
  ring

/-- The exponent −x²/2 − v·x of the thermally weighted band, per molecule, equals v²/2 − (x + v)²/2. -/
theorem complete_square_in_reduced_depth (x v : ℝ) (hv : 0 < v) :
    (-x ^ 2) / 2 - v * x = v ^ 2 / 2 - (x + v) ^ 2 / 2 := by
  ring

/-- Applying −bt·d/d(bt), that is T·d/dT, to the configurational entropy A − sg²·(bt + bq)²/2 gives sg²·bt·(bt + bq), the configurational part of the heat capacity per molecule in units of k_B. -/
theorem configurational_heat_capacity (bq bt sg A : ℝ) (hbt : 0 < bt) (hsg : 0 < sg) (hA : 0 < A) :
    (-bt) * deriv (fun bt ↦ A - sg ^ 2 * (bt + bq) ^ 2 / 2) bt = sg ^ 2 * bt * (bt + bq) := by
  have hder : HasDerivAt (fun bt ↦ A - sg ^ 2 * (bt + bq) ^ 2 / 2) _ bt :=
    (((((hasDerivAt_id' _).add_const bq).fun_pow 2).const_mul (sg ^ 2)).div_const 2).const_sub A
  rw [hder.deriv]
  ring

/-- Applying −bt·d/d(bt) to the vibrational entropy 6 − 6·ln(bt·hb·ω), with ω the frequency at the mean depth, gives 6 − bq·sg²·bt, the vibrational part of the heat capacity per molecule in units of k_B. -/
theorem vibrational_heat_capacity (bq bt sg hb w0 : ℝ) (hbt : 0 < bt) (hsg : 0 < sg) (hhb : 0 < hb) (hw0 : 0 < w0) :
    (-bt) * deriv (fun bt ↦ 6 - 6 * log (bt * hb * w0 * exp ((-bq) * sg ^ 2 * (bt + bq) / 6))) bt = 6 - bq * sg ^ 2 * bt := by
  have hder : HasDerivAt (fun bt ↦ 6 - 6 * log (bt * hb * w0 * exp ((-bq) * sg ^ 2 * (bt + bq) / 6))) _ bt :=
    ((((((hasDerivAt_id' _).mul_const hb).mul_const w0).fun_mul ((((hasDerivAt_id' _).add_const bq).const_mul ((-bq) * sg ^ 2)).div_const 6).exp).log (by positivity)).const_mul 6).const_sub 6
  rw [hder.deriv]
  field_simp
  ring

/-- For v > 0, minus the v-derivative of ln cosh v equals −tanh v. This is the mean reduced depth of one molecule when the band is replaced by two equally weighted levels at Ez ± sg. -/
theorem two_level_mean_reduced_depth (v : ℝ) (hv : 0 < v) :
    -deriv (fun v ↦ log (cosh v)) v = -tanh v := by
  have hder : HasDerivAt (fun v ↦ log (cosh v)) _ v :=
    (hasDerivAt_id' _).cosh.log (by positivity)
  rw [hder.deriv]
  rw [Real.tanh_eq_sinh_div_cosh]
  field_simp

/-- For positive v and dl, v²/2 + (v + dl)·dl equals (v + dl)²/2 + dl²/2. With A = v²/2, this is the cancellation of the size-independent terms in the large-system expansion of the cut band's configurational entropy below the Kauzmann temperature. -/
theorem size_independent_entropy_terms_cancel_below_kauzmann (v dl : ℝ) (hv : 0 < v) (hdl : 0 < dl) :
    v ^ 2 / 2 + (v + dl) * dl = (v + dl) ^ 2 / 2 + dl ^ 2 / 2 := by
  ring

end GaussianEnergyLandscapeOfASupercooled
